import Mathlib

/-!
# Stepped-impedance half-wave resonator: the first spurious resonance relative to the fundamental

An open-ended, lossless TEM resonator has a centre section of impedance Z₁ and length 2ℓ between two end sections, each of impedance Z₂ and length ℓ. All sections have the same phase velocity, and open ends and steps add no reactance. The symbol k is the impedance ratio Z₂/Z₁ > 0.

The following results of the mode analysis are taken as premises. The electrical length of an end section is arctan √k at the fundamental frequency f₀ and π/2 at the first spurious resonance fₛ, so r = fₛ/f₀ = π/(2 arctan √k). The end sections hold the share 1/2 of the stored energy at f₀ and the share k/(1 + k) at fₛ. Lengthening both end sections by a small fraction δ shifts each frequency, relatively and to first order, by −δ times its share. In the theorems, log is the natural logarithm.
-/

open Real

namespace SteppedImpedanceHalfWaveResonatorThe

/-- For k > 0, the logarithmic slope k · d(ln r)/dk of the frequency ratio r = π/(2 arctan √k) equals −√k/(2(1 + k) arctan √k). -/
theorem log_slope_of_frequency_ratio_in_impedance_ratio (k : ℝ) (hk : 0 < k) :
    k * deriv (fun k ↦ log (π / (2 * arctan (√k)))) k = (-√k) / (2 * (1 + k) * arctan (√k)) := by
  have hder : HasDerivAt (fun k ↦ log (π / (2 * arctan (√k)))) _ k :=
    ((hasDerivAt_const _ π).fun_div (((hasDerivAt_id' _).sqrt (by positivity)).arctan.const_mul 2) (by positivity)).log (by positivity)
  rw [hder.deriv]
  field_simp
  rw [Real.sq_sqrt (by positivity)]
  ring

/-- For k > 0, the end sections' energy share k/(1 + k) at the first spurious resonance minus their share 1/2 at the fundamental equals −(1 − k)/(2(1 + k)). -/
theorem difference_of_end_section_energy_shares (k : ℝ) (hk : 0 < k) :
    k / (1 + k) - 1 / 2 = (-(1 - k)) / (2 * (1 + k)) := by
  field_simp
  ring

end SteppedImpedanceHalfWaveResonatorThe
